import Mathlib

/-!
# Exchange self-energy of the uniform electron gas in Hartree–Fock theory

Electrons fill a Fermi sphere of radius k_F, with both spins, in a periodic box of volume Om on a rigid uniform background of Np positive charges. The pair energy at distance s is e²exp(−μs)/s, and v0 is its Fourier transform at zero wave vector. The volume becomes infinite before μ → 0.

For wave number k, put x = k/k_F; also z = k_F·s. The exchange self-energy is −(2e²k_F/π)F(x), where F(x) = 1/2 + ((1−x²)/(4x)) ln|(1+x)/(1−x)|.

In momentum space, 2xF(x) arises as twice the bracketed half G(1)/2, that is, as G(1), where G(y) = ((y²−x²)/2) ln|(x+y)/(x−y)| + xy is an antiderivative of y ln|(x+y)/(x−y)|. In real space, xF(x) = ∫₀^∞ A(z)/z³ dz, with A(z) = (sin z − z cos z) sin(xz) = x z³ j₁(z) j₀(xz) and spherical Bessel functions j₀, j₁. The theorems are algebra and calculus steps of these calculations.
-/

open Real

namespace ExchangeSelfEnergyOfTheUniform

/-- The zero-wave-vector part of the electron repulsion, the attraction to the background and the background's own energy together change by v0/Om when the number of electrons goes from Np to Np − 1. -/
theorem zero_wave_vector_energy_change_on_electron_removal (v0 Om Np : ℝ) (hv0 : 0 < v0) (hOm : 0 < Om) (hNp : 0 < Np) :
    v0 * ((Np - 1) * (Np - 2) / 2 - (Np - 1) * Np + Np ^ 2 / 2) / Om - v0 * (Np * (Np - 1) / 2 - Np ^ 2 + Np ^ 2 / 2) / Om = v0 / Om := by
  ring

/-- For z > 0, minus the derivative of j₀(z) = sin z / z is j₁(z) = (sin z − z cos z)/z². -/
theorem neg_deriv_bessel_j0_eq_j1 (z : ℝ) (hz : 0 < z) :
    -deriv (fun z ↦ sin z / z) z = (sin z - z * cos z) / z ^ 2 := by
  have hder : HasDerivAt (fun z ↦ sin z / z) _ z :=
    (hasDerivAt_id' _).sin.fun_div (hasDerivAt_id' _) (by positivity)
  rw [hder.deriv]
  ring

/-- For x > 0 and z > 0, the numerator A(z) of the real-space exchange integrand has the z-derivative z sin z sin(xz) + x(sin z − z cos z) cos(xz). -/
theorem deriv_of_exchange_integrand_numerator (x z : ℝ) (hx : 0 < x) (hz : 0 < z) :
    deriv (fun z ↦ (sin z - z * cos z) * sin (x * z)) z = z * sin z * sin (x * z) + x * (sin z - z * cos z) * cos (x * z) := by
  have hder : HasDerivAt (fun z ↦ (sin z - z * cos z) * sin (x * z)) _ z :=
    ((hasDerivAt_id' _).sin.fun_sub ((hasDerivAt_id' _).fun_mul (hasDerivAt_id' _).cos)).fun_mul ((hasDerivAt_id' _).const_mul x).sin
  rw [hder.deriv]
  ring

/-- For x > 0 and z > 0, the real-space exchange integrand A(z)/z³ equals the z-derivative of −A(z)/(2z²) − (x/2) j₀(z) cos(xz), plus the term ((1 − x²)/2) sin z sin(xz)/z. -/
theorem exchange_integrand_eq_total_derivative_add_sine_term (x z : ℝ) (hx : 0 < x) (hz : 0 < z) :
    deriv (fun z ↦ (-(sin z - z * cos z)) * sin (x * z) / (2 * z ^ 2) - x / 2 * sin z / z * cos (x * z)) z + (1 - x ^ 2) / 2 * sin z * sin (x * z) / z = (sin z - z * cos z) * sin (x * z) / z ^ 3 := by
  have hder : HasDerivAt (fun z ↦ (-(sin z - z * cos z)) * sin (x * z) / (2 * z ^ 2) - x / 2 * sin z / z * cos (x * z)) _ z :=
    ((((hasDerivAt_id' _).sin.fun_sub ((hasDerivAt_id' _).fun_mul (hasDerivAt_id' _).cos)).fun_neg.fun_mul ((hasDerivAt_id' _).const_mul x).sin).fun_div (((hasDerivAt_id' _).fun_pow 2).const_mul 2) (by positivity)).fun_sub ((((hasDerivAt_id' _).sin.const_mul (x / 2)).fun_div (hasDerivAt_id' _) (by positivity)).fun_mul ((hasDerivAt_id' _).const_mul x).cos)
  rw [hder.deriv]
  field_simp
  ring

end ExchangeSelfEnergyOfTheUniform
